import Mathlib

/-!
# Costs of orthonormalisation and of the local potential in a plane-wave basis

In a periodic cell, b orbitals (bands) are each expanded in P plane waves with complex coefficients. Costs are counted in real floating-point operations. Cholesky orthonormalisation takes 4Pb(b + 1) for the overlap matrix, (4/3)(b³ − b) + b² for its factorisation and P(4b² − 2b) for the triangular solution, in total 8b²P + 2bP + (4/3)(b³ − b) + b². For 1 ≪ b ≪ P the leading term is 8b²P.

Let the system grow at fixed density and cutoff, with y the band number treated as continuous and gg the constant number of Fourier grid points per band. To leading order, the cost of orthonormalisation divided by that of applying the local potential to all orbitals by fast Fourier transforms is y/(κ log(gg·y)), where κ is a constant and log is the natural logarithm. These operation counts are taken as premises.
-/

open Real

namespace CostsOfOrthonormalisationAndOfThe

/-- For positive b and P, the total operation count of Cholesky orthonormalisation differs from its leading term 8b²P by the relative amount 1/(4b) + b/(6P) + 1/(8P) − 1/(6bP). -/
theorem cholesky_cost_relative_correction_to_leading_term (P b : ℝ) (hP : 0 < P) (hb : 0 < b) :
    (8 * b ^ 2 * P + 2 * b * P + 4 * (b ^ 3 - b) / 3 + b ^ 2) / (8 * b ^ 2 * P) - 1 = 1 / (4 * b) + b / (6 * P) + 1 / (8 * P) - 1 / (6 * b * P) := by
  field_simp
  ring

/-- For positive y and gg with log(gg·y) ≠ 0, the function y/log(gg·y), which is the ratio of orthonormalisation cost to local-potential cost up to a constant factor, has the logarithmic derivative 1 − 1/log(gg·y) with respect to the logarithm of the band number y. -/
theorem cost_ratio_logarithmic_derivative_in_band_number (y gg : ℝ) (hy : 0 < y) (hgg : 0 < gg) (hne : y / log (gg * y) ≠ 0)
    (hne1 : log (gg * y) ≠ 0) :
    y * deriv (fun y ↦ y / log (gg * y)) y / (y / log (gg * y)) = 1 - 1 / log (gg * y) := by
  have hder : HasDerivAt (fun y ↦ y / log (gg * y)) _ y :=
    (hasDerivAt_id' _).fun_div (((hasDerivAt_id' _).const_mul gg).log (by positivity)) hne1
  rw [hder.deriv]
  grind

end CostsOfOrthonormalisationAndOfThe
